import Mathlib

/-!
# Barrier of the camelback valence band in strained tellurium

The top of the valence band of a tellurium film under tensile strain is modelled along the chain axis by the electron energy E(k) = −A·k² + √(S²·k² + D²). Here k is the wave number measured from the centre of the camelback, and A, S and D are positive parameters: −A is the coefficient of k² outside the root, S² is the coefficient of k² under the root, and D is the energy at k = 0. For D below D_c = S²/(2A), the band has two off-centre maxima, which lie above the central energy by the barrier height B = (S² − 2AD)²/(4AS²). The maxima merge at D = D_c.
-/

open Real

namespace BarrierOfTheCamelbackValenceBand

/-- The expression (D_c − D)²/(2D_c), with D_c = S²/(2A), equals the barrier formula (S² − 2AD)²/(4AS²). -/
theorem barrier_formula_from_merging_value (A S D : ℝ) (hA : 0 < A) (hS : 0 < S) (hD : 0 < D) :
    (S ^ 2 / (2 * A) - D) ^ 2 / (2 * (S ^ 2 / (2 * A))) = (S ^ 2 - 2 * A * D) ^ 2 / (4 * A * S ^ 2) := by
  field_simp
  ring

/-- The barrier formula (S² − 2AD)²/(4AS²) expands to S²/(4A) − D + AD²/S². -/
theorem barrier_formula_expanded (A S D : ℝ) (hA : 0 < A) (hS : 0 < S) (hD : 0 < D) :
    (S ^ 2 - 2 * A * D) ^ 2 / (4 * A * S ^ 2) = S ^ 2 / (4 * A) - D + A * D ^ 2 / S ^ 2 := by
  field_simp
  ring

end BarrierOfTheCamelbackValenceBand
